import Mathlib

/-!
# Tetrahedron density of states and unstrained Luttinger valence bands

In a tetrahedron in k-space with volume τ, the energy is interpolated linearly between the corner energies E₁ < E₂ < E₃ < E₄. The density of states g(E) is the k-volume per unit energy. For E₂ < E < E₃ it has several closed forms, compared here after division by 3τ, with x = E − E₁, p = E₂ − E₁, q = E₃ − E₂ and r = E₄ − E₃.

The valence bands follow the four-band Luttinger Hamiltonian without strain. Half the energy difference between its two bands is a square root, evaluated at corners of a cubic k-space cell with edge b and one corner at Γ. Corner coordinates are in units of b. With u = ħ²b²/(2m₀) and the Luttinger parameters γ₂ and γ₃, y = uγ₂ and z = uγ₃.
-/

open Real

namespace TetrahedronDensityOfStatesAndUnstrained

/-- The middle-interval density of states, written as the term of corner 1 minus the excess at corner 2, equals the sum of the contributions from the two triangles of the constant-energy cut. -/
theorem middle_density_difference_eq_triangle_sum (x p q r : ℝ) (hx : 0 < x) (hp : 0 < p) (hq : 0 < q) (hr : 0 < r) :
    x ^ 2 / (p * (p + q) * (p + q + r)) - (x - p) ^ 2 / (p * q * (q + r)) = (x * (p + q - x) / ((p + q) * q) + (x - p) * (p + q + r - x) / (q * (q + r))) / (p + q + r) := by
  field_simp
  ring

/-- The middle-interval expression built from the two lowest corners, 1 and 2, equals the one built from the two highest corners, 4 and 3. -/
theorem middle_density_from_low_corners_eq_from_high_corners (x p q r : ℝ) (hx : 0 < x) (hp : 0 < p) (hq : 0 < q) (hr : 0 < r) :
    x ^ 2 / (p * (p + q) * (p + q + r)) - (x - p) ^ 2 / (p * q * (q + r)) = (p + q + r - x) ^ 2 / ((p + q + r) * (q + r) * r) - (p + q - x) ^ 2 / (r * q * (p + q)) := by
  field_simp
  ring

/-- Without strain, the square root that gives half the band splitting has the same value at the cell corners (1,0,0) and (0,0,1). -/
theorem unstrained_half_splitting_100_eq_001 (y : ℝ) (hy : 0 < y) :
    √(y ^ 2 + 3 * y ^ 2) = √(((-2) * y) ^ 2) := by
  ring

/-- Without strain, the square root that gives half the band splitting has the same value at the cell corners (1,1,0) and (1,0,1). -/
theorem unstrained_half_splitting_110_eq_101 (y z : ℝ) (hy : 0 < y) (hz : 0 < z) :
    √((2 * y) ^ 2 + 12 * z ^ 2) = √(y ^ 2 + 3 * y ^ 2 + 12 * z ^ 2) := by
  ring

end TetrahedronDensityOfStatesAndUnstrained
